import Mathlib

/-!
# Miscorrection of triple errors in odd-weight-column SEC-DED codes

A single-error-correcting, double-error-detecting (SEC-DED) code has a parity-check matrix with r rows and nn distinct odd-weight columns, including the unit vectors. Thus nn is the word length; NN = 2^(r−1) is the full length. The decoder miscorrects a fraction f = 4A₄/C(nn,3) of the equally likely triple errors, where A₄ counts the codewords of weight 4.

For a binary vector u, let S(u) be the sum of (−1)^(u·h) over the columns h. Take one u from each complementary pair other than {all zeros, all ones}. Over these NN−1 vectors, S² has mean μ = nn(NN−nn)/(NN−1), S⁴ has sum Q, and 24A₄ = (nn⁴+Q)/NN − nn(3nn−2). Since Q ≥ (NN−1)μ², f is at least f₀ = [nn(nn−1)/(NN−1) − 2]/(nn−2). These relations are taken as given; the theorems are algebraic identities with nn and NN treated as positive real numbers.
-/

open Real

namespace MiscorrectionOfTripleErrorsInOdd

/-- At full length, with nn = NN and Q = 0, the expression for the number A₄ of weight-4 codewords reduces to NN(NN−1)(NN−2)/24. -/
theorem weight_four_count_at_full_length (NN : ℝ) (hNN : 0 < NN) :
    (NN ^ 4 / NN - NN * (3 * NN - 2)) / 24 = NN * (NN - 1) * (NN - 2) / 24 := by
  field_simp
  ring

/-- With Q replaced by (NN−1)μ², the term (nn⁴+Q)/NN in 24A₄ equals nn² + nn²(nn−1)²/(NN−1), provided NN ≠ 1. -/
theorem mean_square_term_of_weight_four_count (nn NN : ℝ) (hnn : 0 < nn) (hNN : 0 < NN) (hne : NN - 1 ≠ 0) :
    (nn ^ 4 + (NN - 1) * (nn * (NN - nn) / (NN - 1)) ^ 2) / NN = nn ^ 2 + nn ^ 2 * (nn - 1) ^ 2 / (NN - 1) := by
  field_simp
  ring

/-- For NN ≠ 1, the fraction nn²(nn²−2nn+NN)/(NN−1), an intermediate form of the term (nn⁴+(NN−1)μ²)/NN, splits into nn² + nn²(nn−1)²/(NN−1). -/
theorem mean_square_term_single_fraction_splits (nn NN : ℝ) (hnn : 0 < nn) (hNN : 0 < NN) (hne : NN - 1 ≠ 0) :
    nn ^ 2 * (nn ^ 2 - 2 * nn + NN) / (NN - 1) = nn ^ 2 + nn ^ 2 * (nn - 1) ^ 2 / (NN - 1) := by
  field_simp
  ring

/-- At full length nn = NN, with NN different from 1 and 2, the expression f₀ for the lower bound on the miscorrection fraction equals 1. -/
theorem miscorrection_lower_bound_is_one_at_full_length (NN : ℝ) (hNN : 0 < NN) (hne : NN - 2 ≠ 0) (hne1 : NN - 1 ≠ 0) :
    (NN * (NN - 1) / (NN - 1) - 2) / (NN - 2) = 1 := by
  field_simp

/-- If A₄ is taken as the full-length count NN(NN−1)(NN−2)/24 times the ratio nn(nn−1)(nn−2)(nn−3)/[NN(NN−1)(NN−2)(NN−3)], and the denominators are nonzero, then 4A₄/C(nn,3) equals (nn−3)/(NN−3). This is the expression for the mean miscorrection fraction over all choices of nn distinct odd-weight columns. -/
theorem miscorrection_fraction_from_scaled_full_length_count (nn NN : ℝ) (hnn : 0 < nn) (hNN : 0 < NN) (hne : nn * (nn - 1) * (nn - 2) / 6 ≠ 0)
    (hne1 : NN * (NN - 1) * (NN - 2) * (NN - 3) ≠ 0) (hne2 : NN - 3 ≠ 0) :
    4 * (NN * (NN - 1) * (NN - 2) / 24) * (nn * (nn - 1) * (nn - 2) * (nn - 3) / (NN * (NN - 1) * (NN - 2) * (NN - 3))) / (nn * (nn - 1) * (nn - 2) / 6) = (nn - 3) / (NN - 3) := by
  grind

end MiscorrectionOfTripleErrorsInOdd
